import Mathlib

/-!
# Overlay error from an asymmetric bottom grating

Two line gratings of pitch P lie one above the other, displaced by x. At normal incidence, each first diffracted order is modelled as two scalar waves: E±1 = a·exp(∓i·ph) + b(1±ep)·exp(i·bt). Here a is the top grating's amplitude, b the bottom grating's mean amplitude, ep its asymmetry, bt the bottom wave's phase relative to the top wave, and ph = 2πx/P (in the last theorem, ph instead denotes the relative phase). The signal is |E₊₁|²−|E₋₁|².

Two pads with biases ±d at true overlay OV give signals A₁, A₂. With θ = 2π·OV/P and δ = 2πd/P, the overlay estimate is P·θ_est/(2π), where tan(θ_est) = tan(δ)·(A₁+A₂)/(A₁−A₂). Further, rho = (b/a)/cos(δ) and gf = (rho+cos(bt))/sin(bt). The theorems take the expanded expressions for the signal and tan(θ_est) as given.
-/

open Real

namespace OverlayErrorFromAnAsymmetricBottom

/-- For positive a, b, bt and ep, the sensitivity, meaning the derivative of the signal with respect to the displacement phase ph at ph = 0, equals −4ab·sin(bt). -/
theorem signal_slope_at_zero_displacement (a b bt ep : ℝ) (ha : 0 < a) (hb : 0 < b) (hbt : 0 < bt) (hep : 0 < ep) :
    deriv (fun ph ↦ 4 * b ^ 2 * ep - 4 * a * b * sin bt * sin ph + 4 * a * b * ep * cos bt * cos ph) 0 = (-4) * a * b * sin bt := by
  have hder : HasDerivAt (fun ph ↦ 4 * b ^ 2 * ep - 4 * a * b * sin bt * sin ph + 4 * a * b * ep * cos bt * cos ph) _ 0 :=
    (((hasDerivAt_id' _).sin.const_mul (4 * a * b * sin bt)).const_sub (4 * b ^ 2 * ep)).fun_add ((hasDerivAt_id' _).cos.const_mul (4 * a * b * ep * cos bt))
  rw [hder.deriv]
  norm_num

/-- For positive a, b, ph and ep, the signal at relative phase π/2 equals 4b²·ep − 4ab·sin(ph), an asymmetry offset plus a sinusoidal term in the displacement phase. -/
theorem signal_at_relative_phase_pi_div_two_has_offset (a b ph ep : ℝ) (ha : 0 < a) (hb : 0 < b) (hph : 0 < ph) (hep : 0 < ep) :
    4 * b ^ 2 * ep - 4 * a * b * sin (π / 2) * sin ph + 4 * a * b * ep * cos (π / 2) * cos ph = 4 * b ^ 2 * ep - 4 * a * b * sin ph := by
  norm_num

/-- For positive bt, rho and ep with sin(bt) ≠ 0, the expression for tan(θ_est) at zero true overlay (θ = 0) reduces to −ep·gf, where gf = (rho + cos(bt))/sin(bt). -/
theorem tan_estimate_at_zero_overlay (bt rho ep gf : ℝ) (hbt : 0 < bt) (hrho : 0 < rho) (hep : 0 < ep) (hne : sin bt ≠ 0)
    (hne1 : sin bt * cos 0 + ep * cos bt * sin 0 ≠ 0) (egf : gf = (rho + cos bt) / sin bt) :
    (sin bt * sin 0 - ep * (rho + cos bt * cos 0)) / (sin bt * cos 0 + ep * cos bt * sin 0) = (-ep) * gf := by
  subst egf
  simp
  ring

/-- For positive rho and a positive relative phase ph of the two waves with sin(ph) ≠ 0, the error factor (rho + cos(ph))/sin(ph) turns into its negative when ph is replaced by 2π − ph. -/
theorem error_factor_changes_sign_under_phase_reflection (rho ph : ℝ) (hrho : 0 < rho) (hph : 0 < ph) (hne : sin (2 * π - ph) ≠ 0)
    (hne1 : sin ph ≠ 0) :
    (rho + cos (2 * π - ph)) / sin (2 * π - ph) = -((rho + cos ph) / sin ph) := by
  simp
  ring

end OverlayErrorFromAnAsymmetricBottom
